import Mathlib

/-!
# Atom and mass balance when a substrate reduces a metal halide

A substrate element S reduces a gaseous metal halide MXₙ to a film of pure metal M and leaves as a volatile halide. All released halogen X (oxidation state −1) leaves bound to S, and no substrate is lost otherwise.

Here n is the oxidation state of M in its halide and z that of S in the departing halide, so n/z substrate atoms leave per metal atom deposited. If S leaves in two oxidation states z1 and z2, y is the fraction of removed substrate atoms leaving in state z1. Their mean oxidation state is then y·z1 + (1 − y)·z2, and the fraction of halogen carried by state z1 is φ = y·z1/(y·z1 + (1 − y)·z2). The atomic masses of metal, substrate and halogen are ma, ms and mx.
-/

open Real

namespace AtomAndMassBalanceWhenA

/-- With the halogen fraction φ = y·z1/(y·z1 + (1 − y)·z2), the two expressions for the number of substrate atoms removed per metal atom agree: n·(φ/z1 + (1 − φ)/z2) equals n divided by the mean oxidation state y·z1 + (1 − y)·z2. -/
theorem substrate_atom_ratio_same_from_halogen_and_atom_fractions (n y z1 z2 : ℝ) (hn : 0 < n) (hy : 0 < y) (hz1 : 0 < z1) (hz2 : 0 < z2)
    (hne : y * z1 + (1 - y) * z2 ≠ 0) :
    n * (y * z1 / (y * z1 + (1 - y) * z2) / z1 + (1 - y * z1 / (y * z1 + (1 - y) * z2)) / z2) = n / (y * z1 + (1 - y) * z2) := by
  field_simp
  ring

/-- The mass of one metal halide molecule taken up, minus that of the n/z substrate halide molecules that leave, equals ma − (n/z)·ms. The halogen mass cancels. -/
theorem halogen_mass_cancels_in_mass_change_per_metal_atom (n z ma ms mx : ℝ) (hn : 0 < n) (hz : 0 < z) (hma : 0 < ma) (hms : 0 < ms) (hmx : 0 < mx) :
    ma + n * mx - n / z * (ms + z * mx) = ma - n / z * ms := by
  field_simp
  ring

end AtomAndMassBalanceWhenA
